import Mathlib

/-!
# Strain relaxation by threading arms with arrest and falling drive

A compressed film relaxes biaxially as threading arms glide and lay down misfit lines. The relaxed strain ε grows at the rate N v b∥/2, with N mobile arms per area, speed v and Burgers vector component b∥ along the in-plane normal to the misfit line. The speed is v = v₀(1 − ε/ε∞), where ε∞ is the relaxed strain at which the drive vanishes. An arm is stopped permanently with probability dx/ℓ per path element dx, and no new arms form; N starts at N₀.

At time t, u = v₀t/ℓ, and w = N₀ℓb∥/(2ε∞) compares the strain the arms can supply before arrest with ε∞. S is the closed form for the relaxed fraction ε/ε∞, with G = exp(−(1 − w)u). Further, q = 1/w and th = wu = N₀v₀b∥t/(2ε∞); S2 is the relaxed fraction written in q and th.
-/

open Real

namespace StrainRelaxationByThreadingArmsWith

/-- The closed form for the relaxed fraction satisfies the rate equation dS/du = (1 − S)(w − S). -/
theorem relaxed_fraction_satisfies_rate_equation (u w G S : ℝ) (hu : 0 < u) (hw : 0 < w) (hne : 1 - w * G ≠ 0)
    (hne1 : 1 - w * exp ((-(1 - w)) * u) ≠ 0) (eG : G = exp ((-(1 - w)) * u))
    (eS : S = w * (1 - G) / (1 - w * G)) :
    deriv (fun u ↦ w * (1 - exp ((-(1 - w)) * u)) / (1 - w * exp ((-(1 - w)) * u))) u = (1 - S) * (w - S) := by
  subst eS eG
  have hder : HasDerivAt (fun u ↦ w * (1 - exp ((-(1 - w)) * u)) / (1 - w * exp ((-(1 - w)) * u))) _ u :=
    ((((hasDerivAt_id' _).const_mul (-(1 - w))).exp.const_sub 1).const_mul w).fun_div ((((hasDerivAt_id' _).const_mul (-(1 - w))).exp.const_mul w).const_sub 1) hne1
  rw [hder.deriv]
  grind

/-- The relaxed fraction differs from w, the fraction the arms can supply before arrest, by w − S = w(1 − w)G/(1 − wG). -/
theorem distance_of_relaxed_fraction_from_arm_supply (u w G S : ℝ) (hu : 0 < u) (hw : 0 < w) (hne : 1 - w * G ≠ 0)
    (eG : G = exp ((-(1 - w)) * u)) (eS : S = w * (1 - G) / (1 - w * G)) :
    w - S = w * (1 - w) * G / (1 - w * G) := by
  subst eS eG
  grind

/-- The fraction of ε∞ still to be relaxed is 1 − S = (w − 1)/(w exp((w − 1)u) − 1). -/
theorem unrelaxed_fraction_closed_form (u w G S : ℝ) (hu : 0 < u) (hw : 0 < w) (hne : 1 - w * G ≠ 0)
    (hne1 : w * exp ((w - 1) * u) - 1 ≠ 0) (eG : G = exp ((-(1 - w)) * u))
    (eS : S = w * (1 - G) / (1 - w * G)) :
    1 - S = (w - 1) / (w * exp ((w - 1) * u) - 1) := by
  subst eS eG
  grind

/-- With w = 1/q and u = q·th, the closed form for the relaxed fraction becomes (exp((1 − q)th) − 1)/(exp((1 − q)th) − q). -/
theorem relaxed_fraction_in_drive_time_variables (q th S2 : ℝ) (hq : 0 < q) (hth : 0 < th) (hne : exp ((1 - q) * th) - q ≠ 0)
    (hne1 : 1 - 1 / q * exp ((-(1 - 1 / q)) * (q * th)) ≠ 0)
    (eS2 : S2 = (exp ((1 - q) * th) - 1) / (exp ((1 - q) * th) - q)) :
    1 / q * (1 - exp ((-(1 - 1 / q)) * (q * th))) / (1 - 1 / q * exp ((-(1 - 1 / q)) * (q * th))) = S2 := by
  subst eS2
  grind

end StrainRelaxationByThreadingArmsWith
